import Mathlib

/-!
# Tunnelling ionisation: cycle factor, hydrogen check and field dependence of the ADK rate

An atom or ion with ionisation potential κ²/2 (atomic units; kk is κ) loses an electron at the Ammosov–Delone–Krainov (ADK) tunnelling rate. Ff ≪ κ³ is the static field strength, or the amplitude of a linearly polarised wave. nn is the effective principal quantum number Z/κ, where Z is the charge after ionisation.

The following formulas are premises. Wrongly using the charge before ionisation gives hydrogen the static rate (Ff/2)·exp(−2/(3Ff)) instead of the known (4/Ff)·exp(−2/(3Ff)). With the static rate applied at each instant and time integrals taken in Gaussian approximation, cycle averaging multiplies the rate by √(3Ff/(πκ³)). For a Gaussian pulse of peak field F₀, the time-integrated K-shell rate is W = A·(3y)^(2nn−2)·exp(−y), where y = 2κ³/(3F₀) and A is independent of the field. Since y ∝ 1/F₀, −y·d/dy corresponds to d/d(ln F₀).
-/

open Real

namespace TunnellingIonisationCycleFactorHydrogenCheck

/-- For positive κ and field amplitude Ff, the cycle-averaging factor √(3Ff/(πκ³)) equals √(2/(πb)), where b = 2κ³/(3Ff). -/
theorem cycle_factor_in_terms_of_tunnelling_exponent (kk Ff : ℝ) (hkk : 0 < kk) (hFf : 0 < Ff) :
    √(2 / (π * (2 * kk ^ 3 / (3 * Ff)))) = √(3 * Ff / (π * kk ^ 3)) := by
  field_simp

/-- For hydrogen in a field Ff > 0, the prefactor Ff/2 obtained with the charge before ionisation, divided by the known prefactor 4/Ff, equals Ff²/8. -/
theorem hydrogen_wrong_to_known_prefactor_ratio (Ff : ℝ) (hFf : 0 < Ff) :
    Ff / 2 / (4 / Ff) = Ff ^ 2 / 8 := by
  field_simp
  ring

/-- For positive y and nn, −y times the derivative with respect to y of ln(W/A) = (2nn − 2)·ln(3y) − y equals y + 2 − 2nn. -/
theorem log_slope_of_integrated_rate (y nn : ℝ) (hy : 0 < y) (hnn : 0 < nn) :
    (-y) * deriv (fun y ↦ (2 * nn - 2) * log (3 * y) - y) y = y + 2 - 2 * nn := by
  have hder : HasDerivAt (fun y ↦ (2 * nn - 2) * log (3 * y) - y) _ y :=
    ((((hasDerivAt_id' _).const_mul 3).log (by positivity)).const_mul (2 * nn - 2)).fun_sub (hasDerivAt_id' _)
  rw [hder.deriv]
  field_simp
  ring

end TunnellingIonisationCycleFactorHydrogenCheck
